import Mathlib

/-!
# Raman depolarisation ratios from the three rotational invariants

Randomly oriented molecules Raman-scatter weak light independently, in the electric-dipole approximation. The intensity is proportional to the orientational average ⟨|s·α·e|²⟩, where α is the scattering tensor and e, s are the real unit incident and detected polarisations; cs = s·e. The invariants s0, s1, s2 are the squared norms of the isotropic, antisymmetric and traceless symmetric parts of α. K1 and K2 are the coefficients in ⟨s_i e_j s_k e_l⟩ = K1(δ_ij δ_kl + δ_il δ_jk) + K2 δ_ik δ_jl. The depolarisation ratio, crossed over parallel intensity, is ρ = (5·s1 + 3·s2)/(10·s0 + 4·s2).

On resonance with one excited state of degeneracy dd, take a nondegenerate, totally symmetric ground state, a totally symmetric mode, no vibronic coupling and coordinate-independent transition moments. Then, up to a common factor, s0 = dd²/3, s1 = 0 and s2 = dd − dd²/3.
-/

open Real

namespace RamanDepolarisationRatiosFromTheThree

/-- For positive cs, s0, s1, s2, with K1 = (3·cs² − 1)/30 and K2 = (4 − 2·cs²)/30, the three terms of the orientational average, 3·K1·s0 + K2·(s0 + s1 + s2) + K1·(s0 − s1 + s2), sum to [10·cs²·s0 + 5(1 − cs²)·s1 + (3 + cs²)·s2]/30. -/
theorem orientational_average_collected_by_invariants (cs s0 s1 s2 K1 K2 : ℝ) (hcs : 0 < cs) (hs0 : 0 < s0) (hs1 : 0 < s1) (hs2 : 0 < s2)
    (eK1 : K1 = (3 * cs ^ 2 - 1) / 30) (eK2 : K2 = (4 - 2 * cs ^ 2) / 30) :
    3 * K1 * s0 + K2 * (s0 + s1 + s2) + K1 * (s0 - s1 + s2) = (10 * cs ^ 2 * s0 + 5 * (1 - cs ^ 2) * s1 + (3 + cs ^ 2) * s2) / 30 := by
  subst eK2 eK1
  ring

/-- For positive invariants s0, s1, s2, the depolarisation ratio minus 3/4 equals 5(2·s1 − 3·s0)/(20·s0 + 8·s2). -/
theorem depolarisation_ratio_minus_three_quarters (s0 s1 s2 : ℝ) (hs0 : 0 < s0) (hs1 : 0 < s1) (hs2 : 0 < s2) :
    (5 * s1 + 3 * s2) / (10 * s0 + 4 * s2) - 3 / 4 = 5 * (2 * s1 - 3 * s0) / (20 * s0 + 8 * s2) := by
  field_simp
  ring

/-- With s0 = dd²/3, s1 = 0 and s2 = dd − dd²/3 inserted, the depolarisation ratio simplifies to (3 − dd)/(2·dd + 4), for positive dd and a nonzero denominator. -/
theorem depolarisation_ratio_in_terms_of_resonant_state_degeneracy (dd : ℝ) (hdd : 0 < dd) (hne : 10 * dd ^ 2 / 3 + 4 * (dd - dd ^ 2 / 3) ≠ 0) :
    3 * (dd - dd ^ 2 / 3) / (10 * dd ^ 2 / 3 + 4 * (dd - dd ^ 2 / 3)) = (3 - dd) / (2 * dd + 4) := by
  grind

end RamanDepolarisationRatiosFromTheThree
